import Mathlib

/-!
# Early captures in flip-flops hit by a spurious clock pulse

A clock of period Tv drives Nv edge-triggered flip-flops. One false capturing edge reaches all of them at once, at a time uniformly distributed over the cycle and independent of the data. Each data input changes with probability av (counting both directions), in a single transition at time tv after the true edge. The false edge follows this transition with probability pv = 1 − tv/Tv and then captures every changing bit early. The number K of early captures therefore has the mean Nv·av·(1 − tv/Tv).

If the inputs change independently of one another, K has the variance pv·Nv·av·(1 − av) + pv·(1 − pv)·Nv²·av². By comparison, Nv independent captures, each of probability av·pv, would have the variance Nv·av·pv·(1 − av·pv). The theorems take these expressions as given and treat all symbols as positive real numbers.
-/

open Real

namespace EarlyCapturesInFlipFlopsHit

/-- At fixed settling time tv, the derivative of the mean number of early captures, Nv·av·(1 − tv/Tv), with respect to the clock period Tv is Nv·av·tv/Tv². -/
theorem deriv_mean_early_captures_wrt_clock_period (Tv tv Nv av : ℝ) (hTv : 0 < Tv) (htv : 0 < tv) (hNv : 0 < Nv) (hav : 0 < av) :
    deriv (fun Tv ↦ Nv * av * (1 - tv / Tv)) Tv = Nv * av * tv / Tv ^ 2 := by
  have hder : HasDerivAt (fun Tv ↦ Nv * av * (1 - tv / Tv)) _ Tv :=
    (((hasDerivAt_const _ tv).fun_div (hasDerivAt_id' _) (by positivity)).const_sub 1).const_mul (Nv * av)
  rw [hder.deriv]
  ring

/-- The variance of the number of early captures for independently changing inputs and a shared false edge, minus the variance for independent captures with the same mean, equals Nv·(Nv − 1)·av²·pv·(1 − pv). -/
theorem variance_excess_over_independent_captures (Nv av pv : ℝ) (hNv : 0 < Nv) (hav : 0 < av) (hpv : 0 < pv) :
    pv * Nv * av * (1 - av) + pv * (1 - pv) * Nv ^ 2 * av ^ 2 - Nv * av * pv * (1 - av * pv) = Nv * (Nv - 1) * av ^ 2 * pv * (1 - pv) := by
  ring

end EarlyCapturesInFlipFlopsHit
